import Mathlib

/-!
# Soft saturation in atomic layer deposition with two independent site types

A precursor pulse fills an initially empty surface with two independent types of sites. Each site binds one molecule irreversibly, at a rate proportional to the partial pressure. The exposure x is the time integral of that pressure. The fast and slow sites make up fractions fA and fB of all sites and have rate constants kA and kC per unit exposure, respectively. The residual, the fraction of all sites still empty, is then u = fA·exp(−kA·x) + fB·exp(−kC·x).

For a target residual ε < fB, let X₀ be the exposure at which the slow term alone equals ε. The symbol dd is the fast term at X₀ divided by ε. If u reaches ε at the exposure X₀ + y/kC and kA = 2·kC, then z = exp(−y) obeys z + dd·z² = 1.
-/

open Real

namespace SoftSaturationInAtomicLayerDeposition

/-- The local decay constant κ = −d(ln u)/dx equals the mean of the rate constants kA and kC, each weighted by its site type's share of the sites still empty. -/
theorem local_decay_constant_eq_weighted_mean_of_rate_constants (x kA kC fA fB : ℝ) (hx : 0 < x) (hkA : 0 < kA) (hkC : 0 < kC) (hfA : 0 < fA)
    (hfB : 0 < fB) :
    -deriv (fun x ↦ log (fA * exp ((-kA) * x) + fB * exp ((-kC) * x))) x = (kA * fA * exp ((-kA) * x) + kC * fB * exp ((-kC) * x)) / (fA * exp ((-kA) * x) + fB * exp ((-kC) * x)) := by
  have hder : HasDerivAt (fun x ↦ log (fA * exp ((-kA) * x) + fB * exp ((-kC) * x))) _ x :=
    ((((hasDerivAt_id' _).const_mul (-kA)).exp.const_mul fA).fun_add (((hasDerivAt_id' _).const_mul (-kC)).exp.const_mul fB)).log (by positivity)
  rw [hder.deriv]
  ring

/-- The fast sites' share of the empty sites, w = fA·exp(−kA·x)/u, obeys dw/dx = w·(κ − kA), where κ is the mean of kA and kC weighted by the shares of the empty sites. -/
theorem deriv_fast_share_of_empty_sites (x kA kC fA fB : ℝ) (hx : 0 < x) (hkA : 0 < kA) (hkC : 0 < kC) (hfA : 0 < fA)
    (hfB : 0 < fB) :
    deriv (fun x ↦ fA * exp ((-kA) * x) / (fA * exp ((-kA) * x) + fB * exp ((-kC) * x))) x = fA * exp ((-kA) * x) / (fA * exp ((-kA) * x) + fB * exp ((-kC) * x)) * ((kA * fA * exp ((-kA) * x) + kC * fB * exp ((-kC) * x)) / (fA * exp ((-kA) * x) + fB * exp ((-kC) * x)) - kA) := by
  have hder : HasDerivAt (fun x ↦ fA * exp ((-kA) * x) / (fA * exp ((-kA) * x) + fB * exp ((-kC) * x))) _ x :=
    (((hasDerivAt_id' _).const_mul (-kA)).exp.const_mul fA).fun_div ((((hasDerivAt_id' _).const_mul (-kA)).exp.const_mul fA).fun_add (((hasDerivAt_id' _).const_mul (-kC)).exp.const_mul fB)) (by positivity)
  rw [hder.deriv]
  field_simp
  ring

/-- For dd > 0, the value z = 2/(1 + √(1 + 4·dd)) solves z + dd·z² = 1, the equation for reaching the target residual when the fast rate constant is twice the slow one. -/
theorem root_of_target_equation_for_rate_ratio_two (dd : ℝ) (hdd : 0 < dd) :
    2 / (1 + √(1 + 4 * dd)) + dd * (2 / (1 + √(1 + 4 * dd))) ^ 2 = 1 := by
  grind

end SoftSaturationInAtomicLayerDeposition
